import Mathlib

/-!
# Inner potential and the specular peaks in reflection high-energy electron diffraction

An electron of kinetic energy Es and vacuum wave number k enters a crystal with layer spacing d, where its potential energy is −Vs. Its rest energy is Ms = mc², and γ = 1 + Es/Ms. The relativistic energy–momentum relation gives (ħc)² times the local squared wave number as (Es + Vs)² + 2(Es + Vs)Ms; in vacuum this is (ħck)² = Es(Es + 2Ms).

Neglecting Vs², absorption and spin, a two-wave model centres the specular peak of order n at the glancing angle θₙ with k² sin²θₙ = (nπ/d)² − U₀. Here U₀ = 2γmV₀/ħ², and the inner potential V₀ is the crystal mean of Vs. This peak law is taken as a premise, in the form sₙ = sin²θₙ = aa·nn² − bb, where nn is the order n, treated as a real number, aa = (π/(kd))² and bb = U₀/k².
-/

open Real

namespace InnerPotentialAndTheSpecularPeaks

/-- For positive Es, Vs and Ms, (ħc)² times the local squared wave number equals the vacuum term Es(Es + 2Ms), plus the linear term 2γ·Ms·Vs, plus Vs². -/
theorem squared_wave_number_expansion_in_potential (Es Vs Ms : ℝ) (hEs : 0 < Es) (hVs : 0 < Vs) (hMs : 0 < Ms) :
    (Es + Vs) ^ 2 + 2 * (Es + Vs) * Ms = Es * (Es + 2 * Ms) + 2 * (1 + Es / Ms) * Ms * Vs + Vs ^ 2 := by
  field_simp
  ring

/-- For sₙ = aa·n² − bb with aa, bb and n = nn positive, three consecutive orders satisfy (sₙ₊₁ − sₙ)/(sₙ − sₙ₋₁) = (2n + 1)/(2n − 1), provided both denominators are nonzero. This ratio of spacings in sin²θ is independent of aa and bb, and so of the layer spacing and the inner potential. -/
theorem ratio_of_consecutive_peak_spacings_depends_only_on_order (aa bb nn : ℝ) (haa : 0 < aa) (hbb : 0 < bb) (hnn : 0 < nn)
    (hne : aa * nn ^ 2 - bb - (aa * (nn - 1) ^ 2 - bb) ≠ 0) (hne1 : 2 * nn - 1 ≠ 0) :
    (aa * (nn + 1) ^ 2 - bb - (aa * nn ^ 2 - bb)) / (aa * nn ^ 2 - bb - (aa * (nn - 1) ^ 2 - bb)) = (2 * nn + 1) / (2 * nn - 1) := by
  grind

end InnerPotentialAndTheSpecularPeaks
